import Mathlib

/-!
# Boundary values of the gas concentration profile in a porous sensor film

A porous semiconductor film of thickness L lies between a substrate at x = 0 and an open surface at x = L, where x is the distance from the substrate. A gas moves through the pores with a constant Knudsen diffusion coefficient D and is consumed with a first-order rate constant k. Its concentration c(x) is an amount per pore volume. The substrate neither passes nor consumes gas, and the concentration at the open surface is held at cs. L, D, k and cs are positive.

In the steady state, D·d²c/dx² = k·c, and the concentration profile is

c(x) = cs·cosh(x·√(k/D)) / cosh(L·√(k/D)).

The theorems take this expression as given and check that it meets the two boundary conditions.
-/

open Real

namespace BoundaryValuesOfTheGasConcentration

/-- The derivative of the concentration profile with respect to x vanishes at x = 0, which is the condition of no diffusive flux at the substrate. -/
theorem concentration_slope_zero_at_substrate (L D k cs : ℝ) (hL : 0 < L) (hD : 0 < D) (hk : 0 < k) (hcs : 0 < cs) :
    deriv (fun x ↦ cs * cosh (x * √(k / D)) / cosh (L * √(k / D))) 0 = 0 := by
  have hder : HasDerivAt (fun x ↦ cs * cosh (x * √(k / D)) / cosh (L * √(k / D))) _ 0 :=
    (((hasDerivAt_id' _).mul_const (√(k / D))).cosh.const_mul cs).div_const (cosh (L * √(k / D)))
  rw [hder.deriv]
  norm_num

/-- At the open surface x = L, the concentration profile takes the prescribed value cs. -/
theorem concentration_eq_cs_at_open_surface (L D k cs : ℝ) (hL : 0 < L) (hD : 0 < D) (hk : 0 < k) (hcs : 0 < cs) :
    cs * cosh (L * √(k / D)) / cosh (L * √(k / D)) = cs := by
  field_simp

end BoundaryValuesOfTheGasConcentration
